import Mathlib

/-!
# Kinking of a mixed-mode crack: shear stress ahead of the tip and release rate of the kink

A crack runs in a porous-silicon layer between a film and a substrate, all with the same isotropic elastic constants, in plane strain. It carries stress intensity factors K_I > 0 (opening) and K_II (shear); t = K_II/K_I. The symbol w is the kink angle in radians, measured from the crack plane, positive towards the film.

Two expressions are taken as premises. At distance r from the tip, on the plane at angle w, the shear stress σ_rθ obeys
√(2πr) σ_rθ/K_I = sin(w/2) cos²(w/2) + t cos(w/2) (1 − 3 sin²(w/2)).
For small t and w, the Amestoy–Leblond expansion gives the energy release rate G_k of a short kink, relative to that of the main crack, G, as
G_k/G = 1 − 2wt − w²/2
to second order. The theorems evaluate or rearrange these expressions.
-/

open Real

namespace KinkingOfAMixedModeCrack

/-- Straight ahead of the tip, at angle zero, the expression for the normalized shear stress √(2πr) σ_rθ/K_I equals t = K_II/K_I. -/
theorem normalized_shear_stress_at_zero_angle_eq_mode_ratio (t : ℝ) :
    sin (0 / 2) * (cos (0 / 2)) ^ 2 + t * cos (0 / 2) * (1 - 3 * (sin (0 / 2)) ^ 2) = t := by
  norm_num

/-- The second-order expression 1 − 2wt − w²/2 for the release rate ratio G_k/G equals 1 + 2t² − (w + 2t)²/2. -/
theorem kink_release_rate_ratio_completed_square (t w : ℝ) :
    1 - 2 * w * t - w ^ 2 / 2 = 1 + 2 * t ^ 2 - (w + 2 * t) ^ 2 / 2 := by
  ring

end KinkingOfAMixedModeCrack
